import Mathlib

/-!
# Algebraic steps in the avalanche statistics of the ABBM domain-wall model

In the ABBM model a domain wall at position u moves overdamped, without thermal noise: et·du/dt = ks·(w − u) + F(u). Here et is the friction coefficient, ks the restoring stiffness and w the non-decreasing drive position. The pinning force F is Brownian, with mean-square increment 2·sg·|u − u′|. Reduced units measure time in t_m = et/ks, length in S_m = sg/ks² and velocity in v_m = S_m/t_m.

An avalanche runs from reduced initial velocity v until the wall stops; its size Sy is the reduced distance covered. The Laplace variable conjugate to size is p. The equation for the Laplace transform of the size distribution is solved by extracting a factor exp(−lam·v), where lam = (kap − 1)/2 and kap = √(1 + 4p). Under quasistatic driving, the size density is proportional to v·Sy^(−3/2)·exp(−v²/(4Sy) + v/2 − Sy/4).
-/

open Real

namespace AlgebraicStepsInTheAvalancheStatistics

/-- For positive sg, et and ks, the coefficient 2·sg·t_m/(et²·v_m), which multiplies the velocity under the square root in the noise term of the reduced Langevin equation, equals 2. -/
theorem reduced_noise_coefficient_eq_two (sg et ks : ℝ) (hsg : 0 < sg) (het : 0 < et) (hks : 0 < ks) :
    2 * sg * (et / ks) / (et ^ 2 * (sg / ks ^ 2 / (et / ks))) = 2 := by
  field_simp

/-- For p > 0 and kap = √(1 + 4p), the decay rate lam = (kap − 1)/2 satisfies lam² + lam = p. -/
theorem laplace_decay_rate_satisfies_quadratic (p kap lam : ℝ) (hp : 0 < p) (ekap : kap = √(1 + 4 * p)) (elam : lam = (kap - 1) / 2) :
    lam ^ 2 + lam = p := by
  subst elam ekap
  grind

/-- For positive initial velocity v and size Sy, the argument −v²/(4Sy) + v/2 − Sy/4 of the exponential in the quasistatic size density equals −(Sy − v)²/(4Sy). -/
theorem quasistatic_size_exponent_completes_square (v Sy : ℝ) (hv : 0 < v) (hSy : 0 < Sy) :
    (-v ^ 2) / (4 * Sy) + v / 2 - Sy / 4 = (-(Sy - v) ^ 2) / (4 * Sy) := by
  field_simp
  ring

end AlgebraicStepsInTheAvalancheStatistics
